import Mathlib

/-!
# Changes of renormalisation scheme near a critical fixed point

Two renormalisation schemes have couplings related by g̃ = f(g) = g + c₂g² + c₃g³ + …. The beta function β = μ dg/dμ = −εg + b₂g² + b₃g³ + b₄g⁴ + … has a zero gs with slope ω. The symbol fbad is f(g) for a map whose derivative vanishes at gs.

The second theorem concerns one-component φ⁴ theory in 4 − ε dimensions, passing from minimal subtraction (b₂ = 3, b₃ = −17/3) to the symmetric-point scheme (tildes, c₂ = −3ℓ/2). Here ep is ε, b4 is b₄, c3 is c₃, and lv is ℓ, physically 2 − ln(4/3) but arbitrary in the theorem. Taken as given are ω = ε + b₃gs² + 2b₄gs³ + …, gs ≈ ε/3, b̃₃ = b₃ + 2ε(c₂² − c₃) and, at ε = 0, b̃₄ = b₄ − c₂b₃ + (c₃ − c₂²)b₂.
-/

open Real

namespace ChangesOfRenormalisationSchemeNearA

/-- For positive g and gs, the map f(g) = g − g²/gs + g³/(3gs²) satisfies f(g) − f(gs) = (g − gs)³/(3gs²). -/
theorem singular_coupling_map_cubes_distance_to_fixed_point (g gs fbad : ℝ) (hg : 0 < g) (hgs : 0 < gs)
    (efbad : fbad = g - g ^ 2 / gs + g ^ 3 / (3 * gs ^ 2)) :
    fbad - (gs - gs ^ 2 / gs + gs ^ 3 / (3 * gs ^ 2)) = (g - gs) ^ 3 / (3 * gs ^ 2) := by
  subst efbad
  field_simp
  ring

/-- With the fixed point taken at its leading value ε/3, the shifts of the cubic and quartic beta coefficients contribute (b̃₃ − b₃)(ε/3)² + 2(b̃₄ − b₄)(ε/3)³ = −17ℓε³/27 to ω̃ − ω, whatever the values of c₃ and b₄. -/
theorem beta_coefficient_shifts_contribution_to_omega_difference (ep b4 c3 lv : ℝ) (hep : 0 < ep) :
    ((-17) / 3 + 2 * ep * (((-3) * lv / 2) ^ 2 - c3) - (-17) / 3) * (ep / 3) ^ 2 + 2 * (b4 - (-3) * lv / 2 * ((-17) / 3) + (c3 - ((-3) * lv / 2) ^ 2) * 3 - b4) * (ep / 3) ^ 3 = (-17) * lv * ep ^ 3 / 27 := by
  ring

end ChangesOfRenormalisationSchemeNearA
